import Mathlib

/-!
# Domain birth rate and small-cluster populations in monolayer growth

Monolayer domains nucleate from adatoms that arrive with flux Fs, have diffusivity Ds and never desorb. Ns is the density of adsorption sites and of units in a full monolayer, so the coverage Z grows at rate Fs/Ns.

In the birth-rate theorem, nn is the number of domains per area, g their capture number, and n1y the quasi-steady adatom density per bare area. Critical clusters of size i have capture number gi, cc placements per site and equilibrium density Ns·cc·(n1y/Ns)^i·exp(es), where es is binding energy over kT. Here i = 1, with es kept as a positive parameter, though physically zero for single adatoms.

In the trimer theorem, nn instead means local adatoms per site, and f2, f3 dimers and trimers per site. Their binding energies over kT are e2, e3, and b2, b3 count their detachment routes. The adatom and dimer capture numbers are sa, sb.
-/

open Real

namespace DomainBirthRateAndSmallCluster

/-- For critical size 1 and the quasi-steady adatom density n1y = Fs·(1 − Z)/(g·Ds·nn), the domain birth rate per total area and unit coverage equals A·(1 − Z)³/nn², with A = (gi·cc/g²)·Ns·(Fs/Ds)·exp(es). -/
theorem birth_rate_per_coverage_for_critical_size_one (Z Fs Ds Ns nn g gi cc es n1y : ℝ) (hZ : 0 < Z) (hFs : 0 < Fs) (hDs : 0 < Ds)
    (hNs : 0 < Ns) (hnn : 0 < nn) (hg : 0 < g) (hgi : 0 < gi) (hcc : 0 < cc) (hes : 0 < es)
    (en1y : n1y = Fs * (1 - Z) / (g * Ds * nn)) :
    (1 - Z) * gi * Ds * n1y * Ns * cc * (n1y / Ns) * exp es * Ns / Fs = gi * cc / g ^ 2 * Ns * (Fs / Ds) * exp es * (1 - Z) ^ 3 / nn ^ 2 := by
  subst en1y
  field_simp

/-- If attachment and detachment balance between adatoms and dimers and between dimers and trimers, the number of trimers per site is sa·sb/(b2·b3)·nn³·exp(e3). The dimer binding energy cancels. -/
theorem trimer_population_from_stepwise_balance (nn sa sb b2 b3 e2 e3 f2 f3 : ℝ) (hnn : 0 < nn) (hsa : 0 < sa) (hsb : 0 < sb)
    (hb2 : 0 < b2) (hb3 : 0 < b3) (he2 : 0 < e2) (he3 : 0 < e3)
    (ef2 : f2 = sa * nn ^ 2 / (b2 * exp (-e2)))
    (ef3 : f3 = sb * nn * f2 / (b3 * exp (-(e3 - e2)))) :
    f3 = sa * sb / (b2 * b3) * nn ^ 3 * exp e3 := by
  subst ef3 ef2
  simp only [Real.exp_add, Real.exp_sub, Real.exp_neg]
  field_simp

end DomainBirthRateAndSmallCluster
